import Mathlib

/-!
# Diffusion-limited uniform plating of a blind via

A cylindrical blind via of diameter d and depth L is filled with stagnant electroless bath. Dissolved metal moves by steady Fickian diffusion with coefficient D and leaves the liquid with the same molar flux j into the side wall and the bottom. C0 is the mean concentration over the cross-section at the mouth, z the depth below the mouth and r the distance from the axis. The cross-sectional mean concentration is c(z) = C0 − (j/D)[z + (4/d)(Lz − z²/2)], and the local concentration considered is C(r,z) = c(z) + (j/D)(d/8 − r²/d). W is the film volume per mole of deposited metal, and a = L/d is the aspect ratio. The ceiling on the uniform growth speed, W D C0/(2L²/d + L), is the speed at which c(L) reaches zero.
-/

open Real

namespace DiffusionLimitedUniformPlatingOfA

/-- At the bottom of the via, z = L, the mean concentration c(z) takes the value C0 − (j/D)(2L²/d + L). -/
theorem mean_concentration_at_bottom (d L D j C0 : ℝ) (hd : 0 < d) (hL : 0 < L) (hD : 0 < D) (hj : 0 < j) (hC0 : 0 < C0) :
    C0 - j / D * (L + 4 / d * (L * L - L ^ 2 / 2)) = C0 - j / D * (2 * L ^ 2 / d + L) := by
  ring

/-- For the local concentration C(r,z), the diffusive flux −D ∂C/∂r at the side wall, r = d/2, equals j. -/
theorem wall_flux_of_local_concentration (z d L D j C0 : ℝ) (hz : 0 < z) (hd : 0 < d) (hL : 0 < L) (hD : 0 < D) (hj : 0 < j)
    (hC0 : 0 < C0) :
    (-D) * deriv (fun r ↦ C0 - j / D * (z + 4 / d * (L * z - z ^ 2 / 2)) + j / D * (d / 8 - r ^ 2 / d)) (d / 2) = j := by
  have hder : HasDerivAt (fun r ↦ C0 - j / D * (z + 4 / d * (L * z - z ^ 2 / 2)) + j / D * (d / 8 - r ^ 2 / d)) _ (d / 2) :=
    (((((hasDerivAt_id' _).fun_pow 2).div_const d).const_sub (d / 8)).const_mul (j / D)).const_add (C0 - j / D * (z + 4 / d * (L * z - z ^ 2 / 2)))
  rw [hder.deriv]
  field_simp
  ring

/-- At the bottom rim, r = d/2 and z = L, the local concentration C(r,z) equals C0 − (j/D)(2L²/d + L + d/8). -/
theorem local_concentration_at_bottom_rim (d L D j C0 : ℝ) (hd : 0 < d) (hL : 0 < L) (hD : 0 < D) (hj : 0 < j) (hC0 : 0 < C0) :
    C0 - j / D * (L + 4 / d * (L * L - L ^ 2 / 2)) + j / D * (d / 8 - (d / 2) ^ 2 / d) = C0 - j / D * (2 * L ^ 2 / d + L + d / 8) := by
  field_simp
  ring

/-- For a via of depth L = a d, the ceiling on the uniform growth speed equals W D C0/[d a(2a + 1)]. -/
theorem speed_ceiling_in_terms_of_aspect_ratio (d D C0 W a : ℝ) (hd : 0 < d) (hD : 0 < D) (hC0 : 0 < C0) (hW : 0 < W) (ha : 0 < a) :
    W * D * C0 / (2 * (a * d) ^ 2 / d + a * d) = W * D * C0 / (d * a * (2 * a + 1)) := by
  field_simp

/-- Doubling the depth of a via of initial aspect ratio a at fixed diameter multiplies 2L²/d + L, the denominator of the speed ceiling, by 2(4a + 1)/(2a + 1). -/
theorem ceiling_denominator_ratio_for_doubled_depth (d a : ℝ) (hd : 0 < d) (ha : 0 < a) :
    (2 * (2 * a * d) ^ 2 / d + 2 * a * d) / (2 * (a * d) ^ 2 / d + a * d) = 2 * (4 * a + 1) / (2 * a + 1) := by
  field_simp
  ring

end DiffusionLimitedUniformPlatingOfA
